import Mathlib

/-!
# Mixed potential and partial currents of copper in hydrogen peroxide

Copper dissolves anodically while hydrogen peroxide is reduced on the same surface. Each reaction follows a single exponential law, without its reverse reaction, and peroxide reduction is first order in the surface concentration x of peroxide. At the electrode potential u against a fixed reference, the anodic partial current density is Ja·exp(u/a) and the cathodic one is kk·x·exp(−u/b), both as positive magnitudes per total copper area. Ja is the anodic prefactor, and kk is the cathodic prefactor per unit of peroxide concentration. The constants a and b are the potentials per factor e in the anodic and the cathodic current. Ja, kk, a and b do not depend on x. With no external current, the two partial currents are equal at the mixed potential, a·b/(a + b)·log(kk·x/Ja), where log is the natural logarithm.
-/

open Real

namespace MixedPotentialAndPartialCurrentsOf

/-- The peroxide concentration times the derivative of the mixed potential with respect to that concentration equals a·b/(a + b). This is the slope of the mixed potential against the natural logarithm of the concentration. -/
theorem mixed_potential_slope_in_log_peroxide_concentration (Ja kk x a b : ℝ) (hJa : 0 < Ja) (hkk : 0 < kk) (hx : 0 < x) (ha : 0 < a) (hb : 0 < b) :
    x * deriv (fun x ↦ a * b / (a + b) * log (kk * x / Ja)) x = a * b / (a + b) := by
  have hder : HasDerivAt (fun x ↦ a * b / (a + b) * log (kk * x / Ja)) _ x :=
    ((((hasDerivAt_id' _).const_mul kk).div_const Ja).log (by positivity)).const_mul (a * b / (a + b))
  rw [hder.deriv]
  field_simp

/-- Take the sum of a times the anodic and b times the cathodic partial current density. At any positive potential u, its derivative with respect to potential is the anodic minus the cathodic partial current density. -/
theorem deriv_weighted_current_sum_eq_anodic_sub_cathodic (Ja kk x a b u : ℝ) (hJa : 0 < Ja) (hkk : 0 < kk) (hx : 0 < x) (ha : 0 < a) (hb : 0 < b)
    (hu : 0 < u) :
    deriv (fun u ↦ a * Ja * exp (u / a) + b * kk * x * exp ((-u) / b)) u = Ja * exp (u / a) - kk * x * exp ((-u) / b) := by
  have hder : HasDerivAt (fun u ↦ a * Ja * exp (u / a) + b * kk * x * exp ((-u) / b)) _ u :=
    (((hasDerivAt_id' _).div_const a).exp.const_mul (a * Ja)).fun_add (((hasDerivAt_id' _).fun_neg.div_const b).exp.const_mul (b * kk * x))
  rw [hder.deriv]
  field_simp
  ring

end MixedPotentialAndPartialCurrentsOf
